import Mathlib

/-!
# The linear Jahn–Teller constant of an eg electron in a point-charge octahedron

Six point charges −Ze octahedrally surround a metal ion at distance Rs, outside the cloud of one d electron with fixed radial function. In an Eg distortion with coordinates Qt, Qe (components θ, ε), both ligands on axis x, y, z move outward by ux, uy, uz respectively. To first order the eg energies shift by ±Fs√(Qt²+Qe²); Fs is the linear Jahn–Teller constant.

The eg state cos(chi)|θ⟩+sin(chi)|ε⟩ has angular factor Ax·x²+Ay·y²+Az·z², with mean square 1 on the unit sphere. Its cloud pushes each x-axis ligand outward with a chi-independent force plus bb·Ax². With κ = Ze²/(4πε₀) and r the electron's distance from the metal, i2 = κ⟨r²⟩/Rs³ and i4 = κ⟨r⁴⟩/Rs⁵.

At distance t from the metal, integrating Poisson's equation for the radial factor v(t) of the cloud's rank-k potential gives the boundary term t^(k+2)·dv/dt − k·t^(k+1)·v.
-/

open Real

namespace TheLinearJahnTellerConstantOf

/-- In an Eg distortion, the squares of the six ligand displacements, two on each axis, add up to Qt² + Qe². -/
theorem eg_displacements_sum_of_squares (Qt Qe ux uy uz : ℝ) (eux : ux = (-Qt) / √12 + Qe / 2) (euy : uy = (-Qt) / √12 - Qe / 2)
    (euz : uz = 2 * Qt / √12) :
    2 * (ux ^ 2 + uy ^ 2 + uz ^ 2) = Qt ^ 2 + Qe ^ 2 := by
  subst euz euy eux
  grind

/-- The expression (4/7)(Ax²x² + Ay²y² + Az²z²) − (10/7)(x² + y² + z²), which is the rank-2 part of the angular density of the eg state, has the value (4Ax² − 10)/7 at the point (1, 0, 0). -/
theorem rank_two_density_on_x_axis (chi Ax : ℝ) (eAx : Ax = √5 / 2 * ((-cos chi) + √3 * sin chi)) :
    4 / 7 * ((√5 / 2 * ((-cos chi) + √3 * sin chi)) ^ 2 * 1 ^ 2 + (√5 / 2 * ((-cos chi) - √3 * sin chi)) ^ 2 * 0 ^ 2 + (√5 * cos chi) ^ 2 * 0 ^ 2) - 10 / 7 * (1 ^ 2 + 0 ^ 2 + 0 ^ 2) = (4 * Ax ^ 2 - 10) / 7 := by
  subst eAx
  ring

/-- For the exterior rank-2 radial solution v = 1/t³, the boundary term t⁴·dv/dt − 2t³·v equals −5 at every t > 0. -/
theorem exterior_quadrupole_boundary_term (t : ℝ) (ht : 0 < t) :
    t ^ 4 * deriv (fun t ↦ 1 / t ^ 3) t - 2 * t ^ 3 / t ^ 3 = -5 := by
  have hder : HasDerivAt (fun t ↦ 1 / t ^ 3) _ t :=
    (hasDerivAt_const _ 1).fun_div ((hasDerivAt_id' _).fun_pow 3) (by positivity)
  rw [hder.deriv]
  field_simp
  ring

/-- For the exterior rank-4 radial solution v = 1/t⁵, the boundary term t⁶·dv/dt − 4t⁵·v equals −9 at every t > 0. -/
theorem exterior_hexadecapole_boundary_term (t : ℝ) (ht : 0 < t) :
    t ^ 6 * deriv (fun t ↦ 1 / t ^ 5) t - 4 * t ^ 5 / t ^ 5 = -9 := by
  have hder : HasDerivAt (fun t ↦ 1 / t ^ 5) _ t :=
    (hasDerivAt_const _ 1).fun_div ((hasDerivAt_id' _).fun_pow 5) (by positivity)
  rw [hder.deriv]
  field_simp
  ring

/-- The force coefficient bb = [(12/35)·i2 + (5/21)·i4]/Rs, multiplied by 5√3/2, equals the expression Fs = (√3/(2Rs))·[(12/7)·i2 + (25/21)·i4] for the linear Jahn–Teller constant. -/
theorem force_coefficient_matches_jahn_teller_constant (i2 i4 Rs Fs bb : ℝ) (hi2 : 0 < i2) (hi4 : 0 < i4) (hRs : 0 < Rs)
    (eFs : Fs = √3 / (2 * Rs) * (12 / 7 * i2 + 25 / 21 * i4))
    (ebb : bb = (12 / 35 * i2 + 5 / 21 * i4) / Rs) :
    5 * √3 / 2 * bb = Fs := by
  subst ebb eFs
  ring

end TheLinearJahnTellerConstantOf
